import Mathlib

/-!
# SiO pressure over hot quartz in hydrogen and its suppression by water

Hydrogen attacks quartz: SiO₂(s) + H₂ ⇌ SiO + H₂O. The gas is ideal, at total pressure Ps, and leaves in equilibrium. The SiO-free feed contains nH, nW, nI moles of hydrogen, water and inert gas (total N0), with hydrogen pressure hf or hs and water pressure wf or ws. After xi moles react, the gas totals Nt moles, with partial pressures pSiO, pWat (water), pHyd (hydrogen).

The equilibrium constant ks is a pressure. For excess hydrogen (ks≪hs), neglecting dilution and hydrogen consumption, mass action gives X(ws+X)=ks·hs for the SiO pressure X (also ds); zs is the SiO pressure without this approximation.

In the temperature theorem X is called XT, and the equilibrium constant is ks·exp(−Hs/Ts), with temperature Ts, Hs=ΔH°/R and prefactor ks=P°·exp(ΔS°/R) (R gas constant, P° standard pressure). The standard reaction enthalpy ΔH° and entropy ΔS° are temperature-independent.
-/

open Real

namespace SioPressureOverHotQuartzIn

/-- The water pressure after reaction equals the feed water pressure times the dilution factor 1 − pSiO/Ps, plus the SiO pressure. -/
theorem water_pressure_material_balance (xi nH nW nI Ps Nt pSiO pWat N0 wf : ℝ) (hxi : 0 < xi) (hnH : 0 < nH) (hnW : 0 < nW)
    (hnI : 0 < nI) (hPs : 0 < Ps) (eNt : Nt = nH + nW + nI + xi)
    (epSiO : pSiO = Ps * xi / Nt) (epWat : pWat = Ps * (nW + xi) / Nt)
    (eN0 : N0 = nH + nW + nI) (ewf : wf = Ps * nW / N0) :
    pWat = wf * (1 - pSiO / Ps) + pSiO := by
  subst ewf eN0 epWat epSiO eNt
  field_simp
  ring

/-- The hydrogen pressure after reaction equals the feed hydrogen pressure times the dilution factor 1 − pSiO/Ps, minus the SiO pressure. -/
theorem hydrogen_pressure_material_balance (xi nH nW nI Ps N0 hf Nt pHyd pSiO : ℝ) (hxi : 0 < xi) (hnH : 0 < nH) (hnW : 0 < nW)
    (hnI : 0 < nI) (hPs : 0 < Ps) (eN0 : N0 = nH + nW + nI) (ehf : hf = Ps * nH / N0)
    (eNt : Nt = nH + nW + nI + xi) (epHyd : pHyd = Ps * (nH - xi) / Nt)
    (epSiO : pSiO = Ps * xi / Nt) :
    pHyd = hf * (1 - pSiO / Ps) - pSiO := by
  subst epSiO epHyd eNt ehf eN0
  field_simp
  ring

/-- The difference between the values of the product x(ws + x) at two SiO pressures, x = ds and x = zs, factorises as (ds − zs)(ws + ds + zs). -/
theorem mass_action_product_difference_factorises (ws ds zs : ℝ) (hws : 0 < ws) (hds : 0 < ds) (hzs : 0 < zs) :
    ds * (ws + ds) - zs * (ws + zs) = (ds - zs) * (ws + ds + zs) := by
  ring

/-- For the SiO pressure X = (−ws + √(ws² + 4·ks·hs))/2, the apparent order in hydrogen, (hs/X)·∂X/∂hs at fixed ws and ks, equals (ws + X)/(ws + 2X). -/
theorem sio_order_in_hydrogen (ks hs ws X : ℝ) (hks : 0 < ks) (hhs : 0 < hs) (hws : 0 < ws) (hne : X ≠ 0)
    (hne1 : ws + 2 * X ≠ 0) (eX : X = ((-ws) + √(ws ^ 2 + 4 * ks * hs)) / 2) :
    hs * deriv (fun hs ↦ ((-ws) + √(ws ^ 2 + 4 * ks * hs)) / 2) hs / X = (ws + X) / (ws + 2 * X) := by
  subst eX
  have hder : HasDerivAt (fun hs ↦ ((-ws) + √(ws ^ 2 + 4 * ks * hs)) / 2) _ hs :=
    (((((hasDerivAt_id' _).const_mul (4 * ks)).const_add (ws ^ 2)).sqrt (by positivity)).const_add (-ws)).div_const 2
  rw [hder.deriv]
  grind

/-- The apparent order of the SiO pressure in water, (ws/X)·∂X/∂ws at fixed hs and ks, equals −ws/(ws + 2X). -/
theorem sio_order_in_water (ks hs ws X : ℝ) (hks : 0 < ks) (hhs : 0 < hs) (hws : 0 < ws) (hne : X ≠ 0)
    (hne1 : ws + 2 * X ≠ 0) (eX : X = ((-ws) + √(ws ^ 2 + 4 * ks * hs)) / 2) :
    ws * deriv (fun ws ↦ ((-ws) + √(ws ^ 2 + 4 * ks * hs)) / 2) ws / X = (-ws) / (ws + 2 * X) := by
  subst eX
  have hder : HasDerivAt (fun ws ↦ ((-ws) + √(ws ^ 2 + 4 * ks * hs)) / 2) _ ws :=
    ((hasDerivAt_id' _).fun_neg.fun_add ((((hasDerivAt_id' _).fun_pow 2).add_const (4 * ks * hs)).sqrt (by positivity))).div_const 2
  rw [hder.deriv]
  grind

/-- The apparent order of the SiO pressure in water equals 1 − 2ν, where ν = (ws + X)/(ws + 2X) is the order in hydrogen. -/
theorem order_in_water_eq_one_sub_twice_order_in_hydrogen (ks hs ws X : ℝ) (hks : 0 < ks) (hhs : 0 < hs) (hws : 0 < ws) (hne : X ≠ 0)
    (hne1 : ws + 2 * X ≠ 0) (eX : X = ((-ws) + √(ws ^ 2 + 4 * ks * hs)) / 2) :
    ws * deriv (fun ws ↦ ((-ws) + √(ws ^ 2 + 4 * ks * hs)) / 2) ws / X = 1 - 2 * (ws + X) / (ws + 2 * X) := by
  subst eX
  have hder : HasDerivAt (fun ws ↦ ((-ws) + √(ws ^ 2 + 4 * ks * hs)) / 2) _ ws :=
    ((hasDerivAt_id' _).fun_neg.fun_add ((((hasDerivAt_id' _).fun_pow 2).add_const (4 * ks * hs)).sqrt (by positivity))).div_const 2
  rw [hder.deriv]
  grind

/-- The apparent activation energy of the SiO pressure divided by R, that is (Ts²/XT)·∂XT/∂Ts at fixed feed pressures, equals Hs = ΔH°/R times the order in hydrogen, (ws + XT)/(ws + 2·XT). -/
theorem sio_apparent_activation_energy (ks hs ws Ts Hs XT : ℝ) (hks : 0 < ks) (hhs : 0 < hs) (hws : 0 < ws) (hTs : 0 < Ts)
    (hHs : 0 < Hs) (hne : XT ≠ 0) (hne1 : ws + 2 * XT ≠ 0)
    (eXT : XT = ((-ws) + √(ws ^ 2 + 4 * ks * exp ((-Hs) / Ts) * hs)) / 2) :
    Ts ^ 2 * deriv (fun Ts ↦ ((-ws) + √(ws ^ 2 + 4 * ks * exp ((-Hs) / Ts) * hs)) / 2) Ts / XT = Hs * (ws + XT) / (ws + 2 * XT) := by
  subst eXT
  have hder : HasDerivAt (fun Ts ↦ ((-ws) + √(ws ^ 2 + 4 * ks * exp ((-Hs) / Ts) * hs)) / 2) _ Ts :=
    (((((((hasDerivAt_const _ (-Hs)).fun_div (hasDerivAt_id' _) (by positivity)).exp.const_mul (4 * ks)).mul_const hs).const_add (ws ^ 2)).sqrt (by positivity)).const_add (-ws)).div_const 2
  rw [hder.deriv]
  grind

/-- The oxygen content of the outgoing gas, measured by the sum ws + 2X of the water pressure ws + X and the SiO pressure X, equals √(ws² + 4·ks·hs). -/
theorem oxygen_content_of_outgoing_gas (ks hs ws X : ℝ) (hks : 0 < ks) (hhs : 0 < hs) (hws : 0 < ws)
    (eX : X = ((-ws) + √(ws ^ 2 + 4 * ks * hs)) / 2) :
    ws + 2 * X = √(ws ^ 2 + 4 * ks * hs) := by
  subst eX
  ring

end SioPressureOverHotQuartzIn
